import Mathlib

/-!
# Permittivity versus band offset in a gate dielectric at fixed equivalent oxide thickness

A uniform dielectric film on silicon, such as a model HfO₂–TiO₂ mixture, has relative permittivity k and conduction-band offset φ to Si. At fixed equivalent oxide thickness, its physical thickness is proportional to k. Electrons tunnel through a rectangular barrier at low bias and temperature, with WKB current density J = J₀ exp(−S). The prefactor J₀ and the tunnelling mass are taken to be the same for all films. Then S is proportional to k√φ, so the least direct leakage belongs to the largest k²φ.

The offset is assumed to fall linearly with permittivity: φ = P0 − B·k. Here P0 > 0 is the offset extrapolated to k = 0, and B = −dφ/dk > 0 is the loss of offset per unit permittivity. The theorems concern the figure of merit k²φ = k²(P0 − B·k) and its stationary point.
-/

open Real

namespace PermittivityVersusBandOffsetInA

/-- For the linear offset law, the derivative of the figure of merit k²(P0 − B·k) with respect to the permittivity k is k(2·P0 − 3·B·k). -/
theorem deriv_figure_of_merit (k P0 B : ℝ) (hk : 0 < k) (hP0 : 0 < P0) (hB : 0 < B) :
    deriv (fun k ↦ k ^ 2 * (P0 - B * k)) k = k * (2 * P0 - 3 * B * k) := by
  have hder : HasDerivAt (fun k ↦ k ^ 2 * (P0 - B * k)) _ k :=
    ((hasDerivAt_id' _).fun_pow 2).fun_mul (((hasDerivAt_id' _).const_mul B).const_sub P0)
  rw [hder.deriv]
  ring

/-- The derivative of the figure of merit k²(P0 − B·k) with respect to k vanishes at the permittivity k = 2·P0/(3·B). -/
theorem figure_of_merit_stationary_permittivity (P0 B : ℝ) (hP0 : 0 < P0) (hB : 0 < B) :
    deriv (fun k ↦ k ^ 2 * (P0 - B * k)) (2 * P0 / (3 * B)) = 0 := by
  have hder : HasDerivAt (fun k ↦ k ^ 2 * (P0 - B * k)) _ (2 * P0 / (3 * B)) :=
    ((hasDerivAt_id' _).fun_pow 2).fun_mul (((hasDerivAt_id' _).const_mul B).const_sub P0)
  rw [hder.deriv]
  grind

/-- At the permittivity k = 2·P0/(3·B), the conduction-band offset P0 − B·k equals P0/3. -/
theorem offset_at_stationary_permittivity (P0 B : ℝ) (hP0 : 0 < P0) (hB : 0 < B) :
    P0 - B * (2 * P0 / (3 * B)) = P0 / 3 := by
  field_simp
  ring

end PermittivityVersusBandOffsetInA
